import Mathlib

/-!
# Back-gate coupling and electron mobility in a fully depleted SOI transistor

An n-channel fully depleted SOI transistor has an undoped silicon film between a front gate oxide and a buried oxide, with a back gate beneath. The electrons form a thin sheet at the front interface; the rest of the film and the back interface carry no charge. Per unit area, csi is the capacitance of the film and cbx that of the buried oxide. pf is the potential at the front interface, and vb is the back gate voltage relative to the source, counted from its flat-band value. Continuity of the displacement at the back interface gives the potential there as (csi·pf + cbx·vb)/(csi + cbx).

The electron mobility μ follows Matthiessen's rule, 1/μ = 1/mun + al·nc. Here nc is the number of charged front-oxide traps per unit area, al is their scattering coefficient, and mun is the mobility without scattering by charged traps.
-/

open Real

namespace BackGateCouplingAndElectronMobility

/-- The film capacitance times the potential drop across the film equals the series capacitance of film and buried oxide times the difference between the front interface potential and the back gate voltage. -/
theorem film_displacement_from_series_capacitance (csi cbx pf vb : ℝ) (hcsi : 0 < csi) (hcbx : 0 < cbx) (hpf : 0 < pf) (hvb : 0 < vb) :
    csi * (pf - (csi * pf + cbx * vb) / (csi + cbx)) = csi * cbx / (csi + cbx) * (pf - vb) := by
  field_simp
  ring

/-- The derivative of the mobility μ with respect to the areal density of charged traps is −al·μ², with μ given by Matthiessen's rule. -/
theorem deriv_mobility_wrt_charged_trap_density (mun al nc : ℝ) (hmun : 0 < mun) (hal : 0 < al) (hnc : 0 < nc) :
    deriv (fun nc ↦ 1 / (1 / mun + al * nc)) nc = (-al) / (1 / mun + al * nc) ^ 2 := by
  have hder : HasDerivAt (fun nc ↦ 1 / (1 / mun + al * nc)) _ nc :=
    (hasDerivAt_const _ 1).fun_div (((hasDerivAt_id' _).const_mul al).const_add (1 / mun)) (by positivity)
  rw [hder.deriv]
  ring

end BackGateCouplingAndElectronMobility
